import Mathlib

/-!
# Drain-current loss from a channel segment with trapped electrons

An n-channel transistor has electrons of areal density N trapped in the fraction fs of its channel next to the drain. The premises are strong inversion, a gradual channel, grounded source, drift current, and mobility divided by 1 + bs where damaged (bs = aN, with a the scattering coefficient). The trapped charge shifts the local threshold by ΔVt = qN/Cox (q elementary charge, Cox oxide capacitance per area). xs is the unstressed gate overdrive Vov, and vs = ΔVt/Vov. At small drain voltage the segments add as series resistances, the damaged sheet resistance being raised by the factor r = (1 + bs)/(1 − vs). In the derivative theorem ds is ΔVt; elsewhere ds is the drain voltage divided by Vov. ms is the potential at the segment boundary divided by Vov, and ks = fs(1 + bs)/(1 − fs).
-/

open Real

namespace DrainCurrentLossFromAChannel

/-- The relative excess resistance fs(r − 1) of the damaged channel equals fs(bs + vs)/(1 − vs). -/
theorem excess_resistance_closed_form (fs vs bs : ℝ) (hfs : 0 < fs) (hvs : 0 < vs) (hbs : 0 < bs) (hne : 1 - vs ≠ 0) :
    fs * ((1 + bs) / (1 - vs) - 1) = fs * (bs + vs) / (1 - vs) := by
  field_simp
  ring

/-- The relative excess resistance is the sum of a mobility term fs·bs, a carrier-number term fs·vs/(1 − vs) and a cross term fs·bs·vs/(1 − vs). -/
theorem excess_resistance_eq_mobility_add_number_add_cross (fs vs bs : ℝ) (hfs : 0 < fs) (hvs : 0 < vs) (hbs : 0 < bs) (hne : 1 - vs ≠ 0) :
    fs * (bs + vs) / (1 - vs) = fs * bs + fs * vs / (1 - vs) + fs * bs * vs / (1 - vs) := by
  field_simp
  ring

/-- The relative excess resistance with the trapped charge in one segment, minus that with the same charge spread over the whole channel, equals fs(1 − fs)·vs·(bs + vs)/((1 − vs)(1 − fs·vs)). -/
theorem localised_minus_spread_excess_resistance (fs vs bs : ℝ) (hfs : 0 < fs) (hvs : 0 < vs) (hbs : 0 < bs) (hne : 1 - vs ≠ 0)
    (hne1 : 1 - fs * vs ≠ 0) (hne2 : (1 - vs) * (1 - fs * vs) ≠ 0) :
    fs * (bs + vs) / (1 - vs) - fs * (bs + vs) / (1 - fs * vs) = fs * (1 - fs) * vs * (bs + vs) / ((1 - vs) * (1 - fs * vs)) := by
  field_simp
  ring

/-- At fixed threshold shift ds and fixed bs, the derivative of the resistance factor r = (1 + bs)/(1 − ds/xs) with respect to the overdrive xs is −(1 + bs)·ds/(xs − ds)². -/
theorem resistance_factor_deriv_overdrive (bs xs ds : ℝ) (hbs : 0 < bs) (hxs : 0 < xs) (hds : 0 < ds) (hne : 1 - ds / xs ≠ 0)
    (hne1 : (xs - ds) ^ 2 ≠ 0) :
    deriv (fun xs ↦ (1 + bs) / (1 - ds / xs)) xs = (-(1 + bs)) * ds / (xs - ds) ^ 2 := by
  have hder : HasDerivAt (fun xs ↦ (1 + bs) / (1 - ds / xs)) _ xs :=
    (hasDerivAt_const _ (1 + bs)).fun_div (((hasDerivAt_const _ ds).fun_div (hasDerivAt_id' _) (by positivity)).const_sub 1) hne
  rw [hder.deriv]
  field_simp
  ring

/-- At finite drain voltage, the normalised mobile charge integrated over the potential in the damaged segment, minus ks times that integral in the undamaged segment, equals the quadratic (1 + ks)·ms²/2 − B·ms + C in the boundary potential ms. Here B = ks + 1 − vs and C = (1 − vs)·ds − ds²/2. -/
theorem current_mismatch_eq_boundary_potential_quadratic (vs ds ms ks : ℝ) (hvs : 0 < vs) (hds : 0 < ds) (hms : 0 < ms) (hks : 0 < ks) :
    (1 - vs) * (ds - ms) - (ds ^ 2 - ms ^ 2) / 2 - ks * (ms - ms ^ 2 / 2) = (1 + ks) * ms ^ 2 / 2 - (ks + 1 - vs) * ms + (1 - vs) * ds - ds ^ 2 / 2 := by
  ring

/-- At ms = ds, where the boundary potential equals the drain voltage, the quadratic for the boundary potential takes the value −ks(ds − ds²/2). -/
theorem boundary_potential_quadratic_at_drain_voltage (vs ds ks : ℝ) (hvs : 0 < vs) (hds : 0 < ds) (hks : 0 < ks) :
    (1 + ks) * ds ^ 2 / 2 - (ks + 1 - vs) * ds + (1 - vs) * ds - ds ^ 2 / 2 = (-ks) * (ds - ds ^ 2 / 2) := by
  ring

/-- The expression (1 − vs)/((1 − fs)(ks + 1 − vs)) for the ratio of stressed to unstressed current at small drain voltage, with ks written out, equals the series-resistance ratio 1/(1 − fs + fs·r). -/
theorem small_drain_voltage_ratio_eq_series_ratio (fs vs bs : ℝ) (hfs : 0 < fs) (hvs : 0 < vs) (hbs : 0 < bs)
    (hne : (1 - fs) * (fs * (1 + bs) / (1 - fs) + 1 - vs) ≠ 0) (hne1 : 1 - fs ≠ 0)
    (hne2 : 1 - fs + fs * (1 + bs) / (1 - vs) ≠ 0) (hne3 : 1 - vs ≠ 0) :
    (1 - vs) / ((1 - fs) * (fs * (1 + bs) / (1 - fs) + 1 - vs)) = 1 / (1 - fs + fs * (1 + bs) / (1 - vs)) := by
  field_simp
  ring

end DrainCurrentLossFromAChannel
